import Mathlib

/-!
# Response of the SPS/MPS equilibrium to potential and acidity

In an acid copper sulfate bath, the disulfide SPS is reduced to the thiol MPS: SPS²⁻ + 2 H⁺ + 2 e⁻ ⇌ 2 MPS⁻. The couple is in equilibrium with the electrode, activities are ideal, and the liquid junction potential to the reference electrode is zero. aS and aH are the concentrations of SPS and H⁺ divided by 1 mol/L. U is the electrode potential against the standard hydrogen electrode at the same temperature, Fs the Faraday constant, and Q = RT the gas constant times the temperature. muS, muM and muG are the standard chemical potentials of SPS, MPS and H₂. The standard potential of the couple is (muS + muG − 2 muM)/(2 Fs). The expression inside the logarithm is the equilibrium concentration of free MPS divided by 1 mol/L.
-/

open Real

namespace ResponseOfTheSpsMpsEquilibrium

/-- At fixed SPS and H⁺ concentrations, the derivative of the logarithm of the relative MPS concentration with respect to the electrode potential is −F/(RT). -/
theorem deriv_log_mps_wrt_potential (aS aH Q Fs muS muM muG U : ℝ) (haS : 0 < aS) (haH : 0 < aH) (hQ : 0 < Q) (hFs : 0 < Fs) :
    deriv (fun U ↦ log (aH * √aS * exp ((-Fs) * (U - (muS + muG - 2 * muM) / (2 * Fs)) / Q))) U = (-Fs) / Q := by
  have hder : HasDerivAt (fun U ↦ log (aH * √aS * exp ((-Fs) * (U - (muS + muG - 2 * muM) / (2 * Fs)) / Q))) _ U :=
    (((((hasDerivAt_id' _).sub_const ((muS + muG - 2 * muM) / (2 * Fs))).const_mul (-Fs)).div_const Q).exp.const_mul (aH * √aS)).log (by positivity)
  rw [hder.deriv]
  field_simp

/-- At fixed electrode potential and SPS concentration, the derivative of the logarithm of the relative MPS concentration with respect to the relative H⁺ concentration, multiplied by the latter, is 1. -/
theorem log_log_slope_mps_wrt_acidity (aS aH Q Fs muS muM muG U : ℝ) (haS : 0 < aS) (haH : 0 < aH) (hQ : 0 < Q) (hFs : 0 < Fs) :
    aH * deriv (fun aH ↦ log (aH * √aS * exp ((-Fs) * (U - (muS + muG - 2 * muM) / (2 * Fs)) / Q))) aH = 1 := by
  have hder : HasDerivAt (fun aH ↦ log (aH * √aS * exp ((-Fs) * (U - (muS + muG - 2 * muM) / (2 * Fs)) / Q))) _ aH :=
    (((hasDerivAt_id' _).mul_const (√aS)).mul_const (exp ((-Fs) * (U - (muS + muG - 2 * muM) / (2 * Fs)) / Q))).log (by positivity)
  rw [hder.deriv]
  field_simp

end ResponseOfTheSpsMpsEquilibrium
